import Mathlib

/-!
# Two derivatives in models of a cathode fall

A steady, planar, unmagnetised cathode fall has thickness ds and carries the voltage Vs; x is the distance from the cathode. With a uniform positive charge density ρ and a field vanishing at x = ds, the field magnitude is E = (2·Vs/ds)(1 − x/ds), and Gauss's law reads −dE/dx = ρ/ε₀.

An electron makes A·p·exp(−B·p/E) ionisations per unit length, where p is the pressure and A, B are gas constants. The discharge is sustained by electrons that returning ions release from the cathode, without particle losses. In a two-layer model, the linear field is replaced by its mean over each half of the fall. With s = 2·B·p·ds/(3·Vs), minimising the sustaining voltage over p·ds means maximising s(exp(−s) + exp(−3s)), which requires (1 − s)·exp(2s) − 3s + 1 = 0.
-/

open Real

namespace TwoDerivativesInModelsOfA

/-- For the linear field E = (2·Vs/ds)(1 − x/ds), the negative gradient −dE/dx equals 2·Vs/ds², independent of x. -/
theorem linear_field_negative_gradient (x ds Vs : ℝ) (hx : 0 < x) (hds : 0 < ds) (hVs : 0 < Vs) :
    -deriv (fun x ↦ 2 * Vs / ds * (1 - x / ds)) x = 2 * Vs / ds ^ 2 := by
  have hder : HasDerivAt (fun x ↦ 2 * Vs / ds * (1 - x / ds)) _ x :=
    (((hasDerivAt_id' _).div_const ds).const_sub 1).const_mul (2 * Vs / ds)
  rw [hder.deriv]
  ring

/-- For s > 0, the left side (1 − s)·exp(2s) − 3s + 1 of the two-layer condition for minimum voltage has the derivative (1 − 2s)·exp(2s) − 3 with respect to s. -/
theorem two_layer_minimum_condition_derivative (s : ℝ) (hs : 0 < s) :
    deriv (fun s ↦ (1 - s) * exp (2 * s) - 3 * s + 1) s = (1 - 2 * s) * exp (2 * s) - 3 := by
  have hder : HasDerivAt (fun s ↦ (1 - s) * exp (2 * s) - 3 * s + 1) _ s :=
    ((((hasDerivAt_id' _).const_sub 1).fun_mul ((hasDerivAt_id' _).const_mul 2).exp).fun_sub ((hasDerivAt_id' _).const_mul 3)).add_const 1
  rw [hder.deriv]
  ring

end TwoDerivativesInModelsOfA
